import Mathlib

/-!
# Energy-surface weight 1/|∇H| for harmonic oscillators

A classical system with Hamiltonian H obeys Hamilton's equations. Coordinates q, momenta p, energy and time t are pure numbers, and phase-space lengths are Euclidean. The microcanonical measure weights area on the energy surface by 1/|∇H|.

The first theorem concerns two degrees of freedom, H = (q₁² + q₂² + p₁² + p₂²)/2, at energy En > 0. The region H ≤ En is a ball of radius r = √(2·En), with volume π²(2·En)²/2 and surface area 2π²r³. On its surface |∇H| = r.

The second concerns one degree of freedom, H = p²/2 + w²q²/2, with angular frequency w > 0. The orbit of amplitude A > 0 is q = A·cos(wt), p = −A·w·sin(wt). Along it ∂H/∂q = w²·A·cos(wt) and ∂H/∂p = −A·w·sin(wt).
-/

open Real

namespace EnergySurfaceWeightHForHarmonic

/-- For En > 0, the derivative of the phase-space volume π²(2·En)²/2 with respect to the energy En equals the area 2π²r³ of the energy surface divided by |∇H| = r, where r = √(2·En). -/
theorem ball_volume_deriv_eq_area_div_gradient_norm (En : ℝ) (hEn : 0 < En) :
    deriv (fun En ↦ π ^ 2 * (2 * En) ^ 2 / 2) En = 2 * π ^ 2 * (√(2 * En)) ^ 3 / √(2 * En) := by
  have hder : HasDerivAt (fun En ↦ π ^ 2 * (2 * En) ^ 2 / 2) _ En :=
    ((((hasDerivAt_id' _).const_mul 2).fun_pow 2).const_mul (π ^ 2)).div_const 2
  rw [hder.deriv]
  field_simp
  rw [Real.sq_sqrt (by positivity)]
  ring

/-- Along the oscillator orbit q = A·cos(wt), p = −A·w·sin(wt), at any time t > 0, the squared phase speed (dq/dt)² + (dp/dt)² equals (w²·A·cos(wt))² + (A·w·sin(wt))², which is |∇H|² at that point. -/
theorem oscillator_phase_speed_sq_eq_gradient_norm_sq (w t A : ℝ) (hw : 0 < w) (ht : 0 < t) (hA : 0 < A) :
    (deriv (fun t ↦ A * cos (w * t)) t) ^ 2 + (deriv (fun t ↦ (-A) * w * sin (w * t)) t) ^ 2 = (w ^ 2 * A * cos (w * t)) ^ 2 + (A * w * sin (w * t)) ^ 2 := by
  have hder1 : HasDerivAt (fun t ↦ A * cos (w * t)) _ t :=
    ((hasDerivAt_id' _).const_mul w).cos.const_mul A
  have hder2 : HasDerivAt (fun t ↦ (-A) * w * sin (w * t)) _ t :=
    ((hasDerivAt_id' _).const_mul w).sin.const_mul ((-A) * w)
  rw [hder1.deriv, hder2.deriv]
  ring

end EnergySurfaceWeightHForHarmonic
